import Mathlib

/-!
# Phase fractions and the tangent rule in a three-phase ternary alloy

Solids α, β and liquid L of a ternary alloy are in equilibrium at fixed pressure and bulk composition. A, B, L are the phase compositions (1, 2: mole fractions of two components), uA, uB, uL their temperature derivatives, D0 twice the signed triangle area, nA, nL the gradients of the α and L barycentric coordinates, and sAL, sLL the temperature derivatives of the α and L fractions at the liquid corner.

A model molar Gibbs energy is g0 + g1·x1 + g2·x2 plus kk/2 times the squared distance between compositions x and P.

In a model with α fixed and st = T − T₀, β, L and the bulk lie at (sb + sw·st, 0), (sp·st, sb − sq·st) and (sy, sz) relative to α. mL, mB are the L and β fractions; n1s, 2·n0s, ms are the coefficients of st², st, 1 in the α rate's quadratic factor.
-/

open Real

namespace PhaseFractionsAndTheTangentRule

/-- At the point L + uL/sLL on the tangent of the liquid path, the barycentric coordinate of α is −sAL/sLL. -/
theorem alpha_coordinate_on_liquid_tangent (A1 A2 B1 B2 L1 L2 uA1 uA2 uB1 uB2 uL1 uL2 D0 nA1 nA2 sAL nL1 nL2 sLL : ℝ) (hne : D0 ≠ 0)
    (hne1 : (B1 + uB1 * 0 - (A1 + uA1 * 0)) * (L2 + uL2 * 0 - (A2 + uA2 * 0)) - (L1 + uL1 * 0 - (A1 + uA1 * 0)) * (B2 + uB2 * 0 - (A2 + uA2 * 0)) ≠ 0)
    (hne2 : sLL ≠ 0) (eD0 : D0 = (B1 - A1) * (L2 - A2) - (L1 - A1) * (B2 - A2))
    (enA1 : nA1 = (B2 - L2) / D0) (enA2 : nA2 = (L1 - B1) / D0)
    (esAL : sAL = -(nA1 * uL1 + nA2 * uL2)) (enL1 : nL1 = (A2 - B2) / D0)
    (enL2 : nL2 = (B1 - A1) / D0) (esLL : sLL = -(nL1 * uL1 + nL2 * uL2)) :
    ((B1 + uB1 * 0 - (L1 + uL1 / sLL)) * (L2 + uL2 * 0 - (L2 + uL2 / sLL)) - (L1 + uL1 * 0 - (L1 + uL1 / sLL)) * (B2 + uB2 * 0 - (L2 + uL2 / sLL))) / ((B1 + uB1 * 0 - (A1 + uA1 * 0)) * (L2 + uL2 * 0 - (A2 + uA2 * 0)) - (L1 + uL1 * 0 - (A1 + uA1 * 0)) * (B2 + uB2 * 0 - (A2 + uA2 * 0))) = (-sAL) / sLL := by
  subst esLL enL2 enL1 esAL enA2 enA1 eD0
  ring

/-- The tangent plane of the model Gibbs energy at the phase composition P is the plane g0 + g1·x1 + g2·x2. -/
theorem gibbs_tangent_plane_at_phase_composition (g0 g1 g2 kk x1 x2 P1 P2 : ℝ) (hg0 : 0 < g0) (hg1 : 0 < g1) (hg2 : 0 < g2) (hkk : 0 < kk)
    (hx1 : 0 < x1) (hx2 : 0 < x2) (hP1 : 0 < P1) (hP2 : 0 < P2) :
    g0 + g1 * P1 + g2 * P2 + kk / 2 * ((P1 - P1) ^ 2 + (P2 - P2) ^ 2) + (x1 - P1) * deriv (fun x1 ↦ g0 + g1 * x1 + g2 * P2 + kk / 2 * ((x1 - P1) ^ 2 + (P2 - P2) ^ 2)) P1 + (x2 - P2) * deriv (fun x2 ↦ g0 + g1 * P1 + g2 * x2 + kk / 2 * ((P1 - P1) ^ 2 + (x2 - P2) ^ 2)) P2 = g0 + g1 * x1 + g2 * x2 := by
  have hder1 : HasDerivAt (fun x1 ↦ g0 + g1 * x1 + g2 * P2 + kk / 2 * ((x1 - P1) ^ 2 + (P2 - P2) ^ 2)) _ P1 :=
    ((((hasDerivAt_id' _).const_mul g1).const_add g0).add_const (g2 * P2)).fun_add (((((hasDerivAt_id' _).sub_const P1).fun_pow 2).add_const ((P2 - P2) ^ 2)).const_mul (kk / 2))
  have hder2 : HasDerivAt (fun x2 ↦ g0 + g1 * P1 + g2 * x2 + kk / 2 * ((P1 - P1) ^ 2 + (x2 - P2) ^ 2)) _ P2 :=
    (((hasDerivAt_id' _).const_mul g2).const_add (g0 + g1 * P1)).fun_add (((((hasDerivAt_id' _).sub_const P2).fun_pow 2).const_add ((P1 - P1) ^ 2)).const_mul (kk / 2))
  rw [hder1.deriv, hder2.deriv]
  ring

/-- At T₀, the temperature derivative of the β fraction is −(sp·f_L + sw·f_β)/sb, where f_L = sz/sb and f_β = sy/sb are the liquid and β fractions. -/
theorem beta_fraction_rate_at_reference_temperature (sb sp sq sw sy sz : ℝ) (hsb : 0 < sb) (hsp : 0 < sp) (hsq : 0 < sq) (hsw : 0 < sw)
    (hsy : 0 < sy) (hsz : 0 < sz) (hne : sb + sw * 0 ≠ 0) (hne1 : sb - sq * 0 ≠ 0) :
    deriv (fun st ↦ (sy - sp * st * (sz / (sb - sq * st))) / (sb + sw * st)) 0 = (-(sp * sz / sb + sw * sy / sb)) / sb := by
  have hder : HasDerivAt (fun st ↦ (sy - sp * st * (sz / (sb - sq * st))) / (sb + sw * st)) _ 0 :=
    ((((hasDerivAt_id' _).const_mul sp).fun_mul ((hasDerivAt_const _ sz).fun_div (((hasDerivAt_id' _).const_mul sq).const_sub sb) (by positivity))).const_sub sy).fun_div (((hasDerivAt_id' _).const_mul sw).const_add sb) (by positivity)
  rw [hder.deriv]
  field_simp
  ring

/-- At T₀, the temperature derivative of the α fraction is −[(sq − sp)·f_L − sw·f_β]/sb, where f_L = sz/sb and f_β = sy/sb are the liquid and β fractions. -/
theorem alpha_fraction_rate_at_reference_temperature (sb sp sq sw sy sz : ℝ) (hsb : 0 < sb) (hsp : 0 < sp) (hsq : 0 < sq) (hsw : 0 < sw)
    (hsy : 0 < sy) (hsz : 0 < sz) (hne : sb + sw * 0 ≠ 0) (hne1 : sb - sq * 0 ≠ 0) :
    deriv (fun st ↦ 1 - (sy - sp * st * (sz / (sb - sq * st))) / (sb + sw * st) - sz / (sb - sq * st)) 0 = (-((sq - sp) * sz / sb - sw * sy / sb)) / sb := by
  have hder : HasDerivAt (fun st ↦ 1 - (sy - sp * st * (sz / (sb - sq * st))) / (sb + sw * st) - sz / (sb - sq * st)) _ 0 :=
    ((((((hasDerivAt_id' _).const_mul sp).fun_mul ((hasDerivAt_const _ sz).fun_div (((hasDerivAt_id' _).const_mul sq).const_sub sb) (by positivity))).const_sub sy).fun_div (((hasDerivAt_id' _).const_mul sw).const_add sb) (by positivity)).const_sub 1).fun_sub ((hasDerivAt_const _ sz).fun_div (((hasDerivAt_id' _).const_mul sq).const_sub sb) (by positivity))
  rw [hder.deriv]
  field_simp
  ring

/-- At a temperature above T₀, the temperature derivative of the α fraction is −sq·sw times the quadratic n1s·st² + 2·n0s·st + ms, divided by (sb − sq·st)²(sb + sw·st)². -/
theorem alpha_fraction_rate_above_reference_temperature (sb sp sq sw st sy sz ms n0s n1s : ℝ) (hsb : 0 < sb) (hsp : 0 < sp) (hsq : 0 < sq)
    (hsw : 0 < sw) (hst : 0 < st) (hsy : 0 < sy) (hsz : 0 < sz) (hne : sb - sq * st ≠ 0)
    (hne1 : (sb - sq * st) ^ 2 * (sb + sw * st) ^ 2 ≠ 0)
    (ems : ms = sb ^ 2 * ((sq - sp) * sz - sw * sy) / (sq * sw))
    (en0s : n0s = sb * (sy + sz)) (en1s : n1s = (sw - sp) * sz - sq * sy) :
    deriv (fun st ↦ 1 - (sy - sp * st * (sz / (sb - sq * st))) / (sb + sw * st) - sz / (sb - sq * st)) st = (-sq) * sw * (n1s * st ^ 2 + 2 * n0s * st + ms) / ((sb - sq * st) ^ 2 * (sb + sw * st) ^ 2) := by
  subst en1s en0s ems
  have hder : HasDerivAt (fun st ↦ 1 - (sy - sp * st * (sz / (sb - sq * st))) / (sb + sw * st) - sz / (sb - sq * st)) _ st :=
    ((((((hasDerivAt_id' _).const_mul sp).fun_mul ((hasDerivAt_const _ sz).fun_div (((hasDerivAt_id' _).const_mul sq).const_sub sb) hne)).const_sub sy).fun_div (((hasDerivAt_id' _).const_mul sw).const_add sb) (by positivity)).const_sub 1).fun_sub ((hasDerivAt_const _ sz).fun_div (((hasDerivAt_id' _).const_mul sq).const_sub sb) hne)
  rw [hder.deriv]
  field_simp
  ring

/-- At a temperature above T₀, the temperature derivative of the β fraction is −[sp·sb·sz/(sb − sq·st)² + sw·mB]/(sb + sw·st), where mB is the β fraction at that temperature. -/
theorem beta_fraction_rate_above_reference_temperature (sb sp sq sw st sy sz mL mB : ℝ) (hsb : 0 < sb) (hsp : 0 < sp) (hsq : 0 < sq)
    (hsw : 0 < sw) (hst : 0 < st) (hsy : 0 < sy) (hsz : 0 < sz) (hne : sb - sq * st ≠ 0)
    (hne1 : (sb - sq * st) ^ 2 ≠ 0) (emL : mL = sz / (sb - sq * st))
    (emB : mB = (sy - sp * st * mL) / (sb + sw * st)) :
    deriv (fun st ↦ (sy - sp * st * (sz / (sb - sq * st))) / (sb + sw * st)) st = (-(sp * sb * sz / (sb - sq * st) ^ 2 + sw * mB)) / (sb + sw * st) := by
  subst emB emL
  have hder : HasDerivAt (fun st ↦ (sy - sp * st * (sz / (sb - sq * st))) / (sb + sw * st)) _ st :=
    ((((hasDerivAt_id' _).const_mul sp).fun_mul ((hasDerivAt_const _ sz).fun_div (((hasDerivAt_id' _).const_mul sq).const_sub sb) hne)).const_sub sy).fun_div (((hasDerivAt_id' _).const_mul sw).const_add sb) (by positivity)
  rw [hder.deriv]
  field_simp
  ring

end PhaseFractionsAndTheTangentRule
